import Mathlib

/-!
# p reflectance at the Brewster angle of a weak absorber: immersion and a thin film

p-polarised light of vacuum wavelength λ falls on a flat, homogeneous, isotropic, non-magnetic substrate of complex index x + iu, with x > 1 and weak absorption 0 < u ≪ x − 1. In vacuum, at the Brewster angle tan θ = x, the residual reflectance is taken to be its leading-order value u²(x² − 1)²/(4x⁶).

In the immersion theorem, w is the index of a transparent liquid replacing the vacuum. With the angle reset to tan θ = x/w, this amounts to replacing x by x/w and u by u/w.

In the film theorem, w is the index of a thin transparent film of thickness d on the substrate, in vacuum. At tan θ = x, the squared p-wave impedances, relative to the vacuum impedance, are Z_a² = 1/(1 + x²) for vacuum and Z_f² = (w² − x²/(1 + x²))/w⁴ for the film. To first order, the film adds i(πd/λ)·w²(Z_f² − Z_a²)/Z_a to the reflection amplitude.
-/

open Real

namespace PReflectanceAtTheBrewsterAngle

/-- For positive x, u and w, replacing x by x/w and u by u/w in the leading-order residual reflectance u²(x² − 1)²/(4x⁶) gives (u/(2x))²(1 − w²/x²)², where w is the index of the liquid. -/
theorem immersion_residual_reflectance_formula (x u w : ℝ) (hx : 0 < x) (hu : 0 < u) (hw : 0 < w) :
    (u / w) ^ 2 * ((x / w) ^ 2 - 1) ^ 2 / (4 * (x / w) ^ 6) = (u / (2 * x)) ^ 2 * (1 - w ^ 2 / x ^ 2) ^ 2 := by
  field_simp
  ring

/-- For positive substrate index x and film index w, with the impedances taken at the Brewster angle, the factor w²(Z_f² − Z_a²)/Z_a in the film's first-order reflection amplitude equals (w² − 1)(x² − w²)/(w²√(1 + x²)). -/
theorem thin_film_amplitude_factor_at_brewster_angle (x w : ℝ) (hx : 0 < x) (hw : 0 < w) :
    w ^ 2 * ((w ^ 2 - x ^ 2 / (1 + x ^ 2)) / w ^ 4 - 1 / (1 + x ^ 2)) * √(1 + x ^ 2) = (w ^ 2 - 1) * (x ^ 2 - w ^ 2) / (w ^ 2 * √(1 + x ^ 2)) := by
  field_simp
  rw [Real.sq_sqrt (by positivity)]
  ring

end PReflectanceAtTheBrewsterAngle
